import Mathlib

/-!
# Mode density and spectral density of a transmission line shunting a Josephson junction

A Josephson junction is joined through a series inductance L to a lossless transmission line, open at its far end, whose normal modes act as a bath of harmonic oscillators. In the theorems, w is the angular frequency, Zs the line impedance, ta = L/Zs the memory time, and tds the one-way transit time along the line; all are positive.

Two results are taken as premises. The mode frequencies are the w at which j(w) = (w·tds − arctan(1/(w·ta)))/π equals 0, 1, 2, …. Each mode contributes g(w)·cos(w·t) to the junction's memory kernel at time t, with weight g(w) = 2/(Zs·(tds·(1 + w²·ta²) + ta)).

For a long line the modes are treated as a continuum with density dj/dw, and the spectral density of the bath is J(w) = (π/2)·w·g(w)·dj/dw.
-/

open Real

namespace ModeDensityAndSpectralDensityOf

/-- The density of modes, the derivative of the mode index j(w) with respect to the angular frequency w, equals (tds·(1 + w²·ta²) + ta)/(π·(1 + w²·ta²)). -/
theorem mode_density_eq_deriv_mode_index (w ta tds : ℝ) (hw : 0 < w) (hta : 0 < ta) (htds : 0 < tds) :
    deriv (fun w ↦ (w * tds - arctan (1 / (w * ta))) / π) w = (tds * (1 + w ^ 2 * ta ^ 2) + ta) / (π * (1 + w ^ 2 * ta ^ 2)) := by
  have hder : HasDerivAt (fun w ↦ (w * tds - arctan (1 / (w * ta))) / π) _ w :=
    (((hasDerivAt_id' _).mul_const tds).fun_sub ((hasDerivAt_const _ 1).fun_div ((hasDerivAt_id' _).mul_const ta) (by positivity)).arctan).div_const π
  rw [hder.deriv]
  field_simp
  ring

/-- The spectral density, formed as the product (π/2)·w·g(w)·dj/dw, equals w/(Zs·(1 + w²·ta²)). The transit time tds cancels from the product. -/
theorem spectral_density_independent_of_transit_time (w ta tds Zs : ℝ) (hw : 0 < w) (hta : 0 < ta) (htds : 0 < tds) (hZs : 0 < Zs) :
    π / 2 * w * 2 / (Zs * (tds * (1 + w ^ 2 * ta ^ 2) + ta)) * deriv (fun w ↦ (w * tds - arctan (1 / (w * ta))) / π) w = w / (Zs * (1 + w ^ 2 * ta ^ 2)) := by
  have hder : HasDerivAt (fun w ↦ (w * tds - arctan (1 / (w * ta))) / π) _ w :=
    (((hasDerivAt_id' _).mul_const tds).fun_sub ((hasDerivAt_const _ 1).fun_div ((hasDerivAt_id' _).mul_const ta) (by positivity)).arctan).div_const π
  rw [hder.deriv]
  field_simp
  ring

end ModeDensityAndSpectralDensityOf
